import Mathlib

/-!
# Separating a film from its substrate under water in a two-component adhesion model

A film lies on a substrate, and water can replace their contact by two wetted faces. In the model, each material has a vector of two positive components for two kinds of attraction: (f1, f2) for the film, (s1, s2) for the substrate and (w1, w2) for water. The work per unit area that separates two materials in gas is assumed to be the scalar product of their vectors.

All energies are free energies per unit area. In gas, the film has the surface energy gf, the substrate gs and water gl2 (its surface tension), each equal to half the squared length of the vector. The interface energies are gfs for film–substrate, gfw for film–water and gsw for substrate–water. Each is the sum of the two surface energies minus the scalar product of the two vectors.
-/

open Real

namespace SeparatingAFilmFromItsSubstrate

/-- The work per unit area that separates film and substrate under water, gfw + gsw − gfs, equals the scalar product of two difference vectors, film minus water and substrate minus water. -/
theorem wet_separation_work_eq_scalar_product (f1 f2 s1 s2 w1 w2 gf gs gfs gl2 gfw gsw : ℝ) (hf1 : 0 < f1) (hf2 : 0 < f2)
    (hs1 : 0 < s1) (hs2 : 0 < s2) (hw1 : 0 < w1) (hw2 : 0 < w2)
    (egf : gf = (f1 ^ 2 + f2 ^ 2) / 2) (egs : gs = (s1 ^ 2 + s2 ^ 2) / 2)
    (egfs : gfs = gf + gs - f1 * s1 - f2 * s2) (egl2 : gl2 = (w1 ^ 2 + w2 ^ 2) / 2)
    (egfw : gfw = gf + gl2 - f1 * w1 - f2 * w2) (egsw : gsw = gs + gl2 - s1 * w1 - s2 * w2) :
    gfw + gsw - gfs = (f1 - w1) * (s1 - w1) + (f2 - w2) * (s2 - w2) := by
  subst egsw egfw egl2 egfs egs egf
  ring

/-- The wetting tension of the film, gf − gfw, equals the scalar product of the film and water vectors, minus the squared length of the water vector, plus the surface tension of water. -/
theorem film_wetting_tension_eq (f1 f2 w1 w2 gf gl2 gfw : ℝ) (hf1 : 0 < f1) (hf2 : 0 < f2) (hw1 : 0 < w1) (hw2 : 0 < w2)
    (egf : gf = (f1 ^ 2 + f2 ^ 2) / 2) (egl2 : gl2 = (w1 ^ 2 + w2 ^ 2) / 2)
    (egfw : gfw = gf + gl2 - f1 * w1 - f2 * w2) :
    gf - gfw = f1 * w1 + f2 * w2 - (w1 ^ 2 + w2 ^ 2) + gl2 := by
  subst egfw egl2 egf
  ring

/-- The work of separation in gas, minus the wetting tensions of film and substrate, equals the scalar product of the difference vectors film minus water and substrate minus water. -/
theorem dry_work_sub_wetting_tensions_eq_scalar_product (f1 f2 s1 s2 w1 w2 gf gl2 gfw gs gsw : ℝ) (hf1 : 0 < f1) (hf2 : 0 < f2) (hs1 : 0 < s1)
    (hs2 : 0 < s2) (hw1 : 0 < w1) (hw2 : 0 < w2) (egf : gf = (f1 ^ 2 + f2 ^ 2) / 2)
    (egl2 : gl2 = (w1 ^ 2 + w2 ^ 2) / 2) (egfw : gfw = gf + gl2 - f1 * w1 - f2 * w2)
    (egs : gs = (s1 ^ 2 + s2 ^ 2) / 2) (egsw : gsw = gs + gl2 - s1 * w1 - s2 * w2) :
    f1 * s1 + f2 * s2 - (gf - gfw) - (gs - gsw) = (f1 - w1) * (s1 - w1) + (f2 - w2) * (s2 - w2) := by
  subst egsw egs egfw egl2 egf
  ring

end SeparatingAFilmFromItsSubstrate
